import Mathlib

/-!
# A polarizable solute in a spherical solvent cavity: local field, absorption and mode density

A solute point dipole p sits at the centre of a spherical cavity of radius aa, much smaller than the wavelength, in a lossless solvent of relative permittivity ee and refractive index nn. Em is the macroscopic light field's amplitude (along p in the electrostatics), e0 the vacuum permittivity, and Pp = p/(4π·e0). At distance r and angle th from p, the potentials are (Pp/r²−F·r)·cos(th) inside and (Bs/r²−Em·r)·cos(th) outside. The local field is F = gs·Em+fs·Pp, with cavity-field factor gs = 3ee/(2ee+1) and reaction-field factor fs = 2(ee−1)/((2ee+1)aa³). For polarizability volume α (al when real), Pp = αF, so F = L·Em with local-field factor L = gs/(1−fs·α). Solutes are randomly oriented and absorb along one axis; ai stands for |L|²·Im(α). The angular frequency is w, and cc is the vacuum speed of light. The theorems' variables are real and, except Bs and fs, assumed positive.
-/

open Real

namespace APolarizableSoluteInASpherical

/-- With the local field F = gs·Em + fs·Pp and the outer dipole coefficient Bs = (3Pp − (ee−1)aa³·Em)/(2ee+1), the inner and outer potentials agree at the cavity wall r = aa. -/
theorem potential_continuous_at_cavity_wall (th aa Pp Em ee : ℝ) (hth : 0 < th) (haa : 0 < aa) (hPp : 0 < Pp) (hEm : 0 < Em)
    (hee : 0 < ee) :
    (Pp / aa ^ 2 - (3 * ee / (2 * ee + 1) * Em + 2 * (ee - 1) / ((2 * ee + 1) * aa ^ 3) * Pp) * aa) * cos th = ((3 * Pp / (2 * ee + 1) - (ee - 1) * aa ^ 3 * Em / (2 * ee + 1)) / aa ^ 2 - Em * aa) * cos th := by
  field_simp
  ring

/-- The dipole that the cavity and its content present to the solvent, divided by 4π·e0, is ee·Bs. It equals gs·Pp − gs(ee−1)aa³·Em/3. -/
theorem external_dipole_of_cavity_and_solute (aa Pp Em ee Bs gs : ℝ) (haa : 0 < aa) (hPp : 0 < Pp) (hEm : 0 < Em) (hee : 0 < ee)
    (eBs : Bs = 3 * Pp / (2 * ee + 1) - (ee - 1) * aa ^ 3 * Em / (2 * ee + 1))
    (egs : gs = 3 * ee / (2 * ee + 1)) :
    ee * Bs = gs * Pp - gs * (ee - 1) * aa ^ 3 * Em / 3 := by
  subst egs eBs
  ring

/-- For a real polarizability al, the inverse local-field factor (1 − fs·al)/gs equals the inverse Lorentz factor 3/(ee+2) minus 2(ee−1)/(3ee) times the difference al/aa³ − (ee−1)/(ee+2). -/
theorem inverse_local_field_factor_relative_to_lorentz (aa ee al fs gs : ℝ) (haa : 0 < aa) (hee : 0 < ee) (hal : 0 < al)
    (efs : fs = 2 * (ee - 1) / ((2 * ee + 1) * aa ^ 3)) (egs : gs = 3 * ee / (2 * ee + 1)) :
    (1 - fs * al) / gs = 3 / (ee + 2) - 2 * (ee - 1) / (3 * ee) * (al / aa ^ 3 - (ee - 1) / (ee + 2)) := by
  subst egs efs
  field_simp
  ring

/-- When Pp = (ee−1)aa³·Em/3, the dipole term of the outer potential vanishes, leaving the potential −Em·r·cos(th) of the uniform field. -/
theorem outer_potential_undisturbed_at_lorentz_dipole (r th aa Em ee : ℝ) (hr : 0 < r) (hth : 0 < th) (haa : 0 < aa) (hEm : 0 < Em)
    (hee : 0 < ee) :
    ((3 * ((ee - 1) * aa ^ 3 * Em / 3) / (2 * ee + 1) - (ee - 1) * aa ^ 3 * Em / (2 * ee + 1)) / r ^ 2 - Em * r) * cos th = (-Em) * r * cos th := by
  ring

/-- The orientation-averaged absorbed power 2π·e0·w·ai·Em²/3, divided by the flux nn·e0·cc·Em²/2 of a wave of amplitude Em, equals the cross section 4π·w·ai/(3·cc·nn). -/
theorem cross_section_from_absorbed_power_over_flux (Em ai w nn e0 cc : ℝ) (hEm : 0 < Em) (hai : 0 < ai) (hw : 0 < w) (hnn : 0 < nn)
    (he0 : 0 < e0) (hcc : 0 < cc) :
    2 * π * e0 * w * ai * Em ^ 2 / 3 / (nn * e0 * cc * Em ^ 2 / 2) = 4 * π * w * ai / (3 * cc * nn) := by
  field_simp
  ring

/-- The number of modes per unit volume below the wave number k = nn·w/cc, counting two polarizations, is 2(4π/3)k³/(2π)³. Its derivative with respect to w at constant nn is nn³w²/(π²cc³). -/
theorem photon_mode_density_in_solvent (w nn cc : ℝ) (hw : 0 < w) (hnn : 0 < nn) (hcc : 0 < cc) :
    deriv (fun w ↦ 2 * (4 * π / 3) * (nn * w / cc) ^ 3 / (2 * π) ^ 3) w = nn ^ 3 * w ^ 2 / (π ^ 2 * cc ^ 3) := by
  have hder : HasDerivAt (fun w ↦ 2 * (4 * π / 3) * (nn * w / cc) ^ 3 / (2 * π) ^ 3) _ w :=
    (((((hasDerivAt_id' _).const_mul nn).div_const cc).fun_pow 3).const_mul (2 * (4 * π / 3))).div_const ((2 * π) ^ 3)
  rw [hder.deriv]
  grind

end APolarizableSoluteInASpherical
